import Mathlib

/-!
# Wagner number in pulse plating and double-layer discharge

Metal is deposited on a cathode by rectangular current pulses, under Tafel kinetics without depletion. Cathodic current densities and overpotentials are counted positive. The mean current density is jm and the duty cycle gd, so the on-time current density is jm/gd. At current density j the overpotential is b·ln(j/i0), where b is the overpotential per factor e in current and i0 the current density at which this overpotential is zero. The electrolyte has conductivity kp, and Ls is the cathode width, also taken as the length of the ohmic path. The Wagner number is kp/Ls times the derivative of the overpotential with respect to current density.

The last theorem drops the ideal pulse shape: between parallel plates, a double layer of constant capacitance cc per area discharges through the Tafel reaction. Here t is the time since the pulse ended and ip the current density at t = 0.
-/

open Real

namespace WagnerNumberInPulsePlatingAnd

/-- The Wagner number, with the slope of the Tafel law taken at the on-time current density jm/gd, is gd·kp·b/(jm·Ls). -/
theorem wagner_number_at_on_time_current (kp b i0 jm gd Ls : ℝ) (hkp : 0 < kp) (hb : 0 < b) (hi0 : 0 < i0) (hjm : 0 < jm)
    (hgd : 0 < gd) (hLs : 0 < Ls) :
    kp * deriv (fun j ↦ b * log (j / i0)) (jm / gd) / Ls = gd * kp * b / (jm * Ls) := by
  have hder : HasDerivAt (fun j ↦ b * log (j / i0)) _ (jm / gd) :=
    (((hasDerivAt_id' _).div_const i0).log (by positivity)).const_mul b
  rw [hder.deriv]
  field_simp

/-- When the on-time overpotential and the on-time ohmic drop are both differentiated with respect to the mean current density jm, the ratio of the derivatives is gd·kp·b/(jm·Ls). -/
theorem wagner_number_from_derivatives_in_mean_current (kp b i0 jm gd Ls : ℝ) (hkp : 0 < kp) (hb : 0 < b) (hi0 : 0 < i0) (hjm : 0 < jm)
    (hgd : 0 < gd) (hLs : 0 < Ls) (hne : deriv (fun jm ↦ jm * Ls / (gd * kp)) jm ≠ 0) :
    deriv (fun jm ↦ b * log (jm / (gd * i0))) jm / deriv (fun jm ↦ jm * Ls / (gd * kp)) jm = gd * kp * b / (jm * Ls) := by
  have hder1 : HasDerivAt (fun jm ↦ b * log (jm / (gd * i0))) _ jm :=
    (((hasDerivAt_id' _).div_const (gd * i0)).log (by positivity)).const_mul b
  have hder2 : HasDerivAt (fun jm ↦ jm * Ls / (gd * kp)) _ jm :=
    ((hasDerivAt_id' _).mul_const Ls).div_const (gd * kp)
  rw [hder1.deriv, hder2.deriv]
  field_simp

/-- When the on-time overpotential is differentiated with respect to the mean current density jm, but the ohmic drop j·Ls/kp with respect to the on-time current density j, the ratio is kp·b/(jm·Ls), without the duty cycle. -/
theorem mixed_current_derivatives_lose_duty_cycle (kp b i0 j jm gd Ls : ℝ) (hkp : 0 < kp) (hb : 0 < b) (hi0 : 0 < i0) (hj : 0 < j)
    (hjm : 0 < jm) (hgd : 0 < gd) (hLs : 0 < Ls) (hne : deriv (fun j ↦ j * Ls / kp) j ≠ 0) :
    deriv (fun jm ↦ b * log (jm / (gd * i0))) jm / deriv (fun j ↦ j * Ls / kp) j = kp * b / (jm * Ls) := by
  have hder1 : HasDerivAt (fun jm ↦ b * log (jm / (gd * i0))) _ jm :=
    (((hasDerivAt_id' _).div_const (gd * i0)).log (by positivity)).const_mul b
  have hder2 : HasDerivAt (fun j ↦ j * Ls / kp) _ j :=
    ((hasDerivAt_id' _).mul_const Ls).div_const kp
  rw [hder1.deriv, hder2.deriv]
  field_simp

/-- The off-time current density i = ip/(1 + t·ip/(cc·b)) satisfies the discharge equation di/dt = −i²/(cc·b) at every time t > 0. -/
theorem off_time_current_satisfies_discharge_equation (b ip t cc : ℝ) (hb : 0 < b) (hip : 0 < ip) (ht : 0 < t) (hcc : 0 < cc) :
    deriv (fun t ↦ ip / (1 + t * ip / (cc * b))) t = (-(ip / (1 + t * ip / (cc * b))) ^ 2) / (cc * b) := by
  have hder : HasDerivAt (fun t ↦ ip / (1 + t * ip / (cc * b))) _ t :=
    (hasDerivAt_const _ ip).fun_div ((((hasDerivAt_id' _).mul_const ip).div_const (cc * b)).const_add 1) (by positivity)
  rw [hder.deriv]
  field_simp
  ring

end WagnerNumberInPulsePlatingAnd
